import Mathlib

/-!
# Level splitting in the Weaire–Thorpe model of fourfold networks

The Weaire–Thorpe model describes a network in which every atom has four bonds and four orthonormal hybrids, with the hybrid energy taken as zero. Each pair of hybrids on one atom is coupled by −a, and the two hybrids of a bond are coupled by −b, with a, b > 0. An eigenvalue w of the network's adjacency matrix, with |w| < 4, leads to a two-state problem with energies −a ± S, where S = √(4a² + b² + abw). Thus S is half the splitting of the two levels. The theorems take this expression for S as a premise and assume w > 0. The derivative in the second theorem is ∂S/∂a, taken at fixed b and w.
-/

open Real

namespace LevelSplittingInTheWeaireThorpe

/-- For positive a, b and w, the squared half-splitting S² equals (b − 2a)² plus the term ab(4 + w), which contains the adjacency eigenvalue. -/
theorem half_splitting_sq_eq_coupling_mismatch_sq_add_network_term (a b w S : ℝ) (ha : 0 < a) (hb : 0 < b) (hw : 0 < w)
    (eS : S = √(4 * a ^ 2 + b ^ 2 + a * b * w)) :
    S ^ 2 = (b - 2 * a) ^ 2 + a * b * (4 + w) := by
  subst eS
  rw [Real.sq_sqrt (by positivity)]
  ring

/-- For positive a, b and w, the rate of change of the half-splitting S with the intra-atomic coupling strength a, at fixed b and w, satisfies S²[4 − (∂S/∂a)²] = b²(4 − w²/4). -/
theorem half_splitting_derivative_identity_for_intra_atomic_coupling (a b w S : ℝ) (ha : 0 < a) (hb : 0 < b) (hw : 0 < w)
    (eS : S = √(4 * a ^ 2 + b ^ 2 + a * b * w)) :
    S ^ 2 * (4 - (deriv (fun a ↦ √(4 * a ^ 2 + b ^ 2 + a * b * w)) a) ^ 2) = b ^ 2 * (4 - w ^ 2 / 4) := by
  subst eS
  have hder : HasDerivAt (fun a ↦ √(4 * a ^ 2 + b ^ 2 + a * b * w)) _ a :=
    (((((hasDerivAt_id' _).fun_pow 2).const_mul 4).add_const (b ^ 2)).fun_add (((hasDerivAt_id' _).mul_const b).mul_const w)).sqrt (by positivity)
  rw [hder.deriv]
  field_simp
  rw [Real.sq_sqrt (by positivity)]
  ring

end LevelSplittingInTheWeaireThorpe
